import Mathlib

/-!
# Response of Fermi occupations in a smeared self-consistent-field iteration

In Hartree–Fock theory with Fermi smearing, a level at energy x, measured from the chemical potential, has the occupation f(x) = 1/(exp(x/th) + 1), where th = k_BT > 0. At fixed chemical potential, a small change of a Fock matrix element between two levels changes the corresponding density matrix element by −w times as much. The response coefficient is w = −(f(a) − f(b))/(a − b) for distinct levels a and b, also measured from the chemical potential, and w = −f′(x), with the derivative taken in x, for equal levels at x. With λ(ε) = tanh(ε/(2·th))/(2ε), the occupation is f(ε) = 1/2 − ε·λ(ε). The symbols la and lb stand for λ(a) and λ(b), so that w = (a·la − b·lb)/(a − b); in the theorem they enter as arbitrary positive numbers.
-/

open Real

namespace ResponseOfFermiOccupationsInA

/-- For a level above the chemical potential (x > 0) at positive temperature, the derivative of the Fermi occupation f with respect to the level energy is −f(1 − f)/th. -/
theorem fermi_occupation_derivative (x th : ℝ) (hx : 0 < x) (hth : 0 < th) :
    deriv (fun x ↦ 1 / (exp (x / th) + 1)) x = (-(1 / (exp (x / th) + 1))) * (1 - 1 / (exp (x / th) + 1)) / th := by
  have hder : HasDerivAt (fun x ↦ 1 / (exp (x / th) + 1)) _ x :=
    (hasDerivAt_const _ 1).fun_div (((hasDerivAt_id' _).div_const th).exp.add_const 1) (by positivity)
  rw [hder.deriv]
  field_simp
  ring

/-- For distinct positive levels a and b and positive la and lb, the response quotient (a·la − b·lb)/(a − b) equals the mean (la + lb)/2 plus the term (la − lb)(a² − b²)/(2(a − b)²). -/
theorem response_coefficient_eq_mean_plus_correction (a b la lb : ℝ) (ha : 0 < a) (hb : 0 < b) (hla : 0 < la) (hlb : 0 < lb) (hne : a - b ≠ 0)
    (hne1 : 2 * (a - b) ^ 2 ≠ 0) :
    (a * la - b * lb) / (a - b) = (la + lb) / 2 + (la - lb) * (a ^ 2 - b ^ 2) / (2 * (a - b) ^ 2) := by
  field_simp
  ring

end ResponseOfFermiOccupationsInA
